import Mathlib

/-!
# Ising model without spin-reversal symmetry: bond identity, mixture correlations and staggered magnetisation

Square-lattice Ising spins ±1 have couplings J≥0, arbitrary fields and inverse temperature β. A bond's spins are 1−2·n1, 1−2·n2 in one configuration and 1−2·n3, 1−2·n4 in another (n=0 up, n=1 down); sHi, sLo are the first site's maximum and minimum. bondGain is the bond's spin product summed over the sitewise maximum and minimum configurations, minus its sum over the originals; bondOpposite indicates that the two spins change oppositely.

The plus and minus states, mixed with weights p, 1−p, have magnetisations P0, Px and Q0, Qx at sites 0, x, and connected correlations Cp, Cm; Cmix is the mixture's.

For an antiferromagnet in uniform field h, flipping sublattice B gives magnetisations ±Mv+uv on sublattice A and ±Mv−uv on B; Mv and uv are the original staggered and uniform magnetisations. With t=exp(−4βJ) and b=βh, mser0 is Mv's zero-field series through t⁴.
-/

open Real

namespace IsingModelWithoutSpinReversalSymmetry

/-- For positive real n1, n2, n3, n4, the polynomial for a bond's gain in spin product on passing to the sitewise maximum and minimum equals four times the polynomial for its two spins changing in opposite directions. -/
theorem bond_gain_eq_four_mul_opposite_change (n1 n2 n3 n4 sHi sLo bondGain bondOpposite : ℝ) (hn1 : 0 < n1) (hn2 : 0 < n2)
    (hn3 : 0 < n3) (hn4 : 0 < n4) (esHi : sHi = 1 - 2 * n1 * n3)
    (esLo : sLo = 2 * (1 - n1) * (1 - n3) - 1)
    (ebondGain : bondGain = sHi * (1 - 2 * n2 * n4) + sLo * (2 * (1 - n2) * (1 - n4) - 1) - (1 - 2 * n1) * (1 - 2 * n2) - (1 - 2 * n3) * (1 - 2 * n4))
    (ebondOpposite : bondOpposite = n1 * (1 - n3) * (1 - n2) * n4 + (1 - n1) * n3 * n2 * (1 - n4)) :
    bondGain = 4 * bondOpposite := by
  subst ebondOpposite ebondGain esLo esHi
  ring

/-- The connected correlation of the mixture is the weighted mean of those of the plus and minus states, plus p(1−p) times the product of the magnetisation differences between the two states at sites 0 and x. -/
theorem connected_correlation_of_mixture (Cp Cm P0 Px Q0 Qx p Cmix : ℝ) (hp : 0 < p)
    (eCmix : Cmix = p * (Cp + P0 * Px) + (1 - p) * (Cm + Q0 * Qx) - (p * P0 + (1 - p) * Q0) * (p * Px + (1 - p) * Qx)) :
    Cmix = p * Cp + (1 - p) * Cm + p * (1 - p) * (P0 - Q0) * (Px - Qx) := by
  subst eCmix
  ring

/-- For two sites on sublattice A, with the pair average in each state taken as the product of the magnetisations, the connected correlation of the mixture is 4p(1−p)Mv², independent of uv. -/
theorem mixture_plateau_same_sublattice (Mv uv p : ℝ) (hp : 0 < p) :
    p * (Mv + uv) ^ 2 + (1 - p) * ((-Mv) + uv) ^ 2 - (p * (Mv + uv) + (1 - p) * ((-Mv) + uv)) ^ 2 = 4 * p * (1 - p) * Mv ^ 2 := by
  ring

/-- For one site on A and one on B, with the pair average in each state taken as the product of the magnetisations, the mixture's connected correlation of the spins after the sublattice flip is 4p(1−p)Mv², independent of uv. -/
theorem mixture_plateau_opposite_sublattices (Mv uv p : ℝ) (hp : 0 < p) :
    p * (Mv + uv) * (Mv - uv) + (1 - p) * ((-Mv) + uv) * ((-Mv) - uv) - (p * (Mv + uv) + (1 - p) * ((-Mv) + uv)) * (p * (Mv - uv) + (1 - p) * ((-Mv) - uv)) = 4 * p * (1 - p) * Mv ^ 2 := by
  ring

/-- At b = 0, the truncated low-temperature series for the staggered magnetisation, 1 − 2t² cosh 2b − 8t³ − t⁴(36 cosh 2b − 2 cosh 4b), equals 1 − 2t² − 8t³ − 34t⁴. -/
theorem staggered_magnetisation_series_at_zero_field (t mser0 : ℝ) (ht : 0 < t) (emser0 : mser0 = 1 - 2 * t ^ 2 - 8 * t ^ 3 - 34 * t ^ 4) :
    1 - 2 * t ^ 2 * cosh (2 * 0) - 8 * t ^ 3 - t ^ 4 * (36 * cosh (2 * 0) - 2 * cosh (4 * 0)) = mser0 := by
  subst emser0
  simp
  ring

end IsingModelWithoutSpinReversalSymmetry
